import Mathlib

/-!
# Voltage-driven microswitch: halfway point of the electrostatic work and energy at the step threshold

A flat plate on a linear spring of stiffness ks starts at rest, spring relaxed, a gap gs from a dielectric film covering a fixed electrode. A voltage step V is applied and held. Damping and fringing fields are neglected.

Ss is ε₀ times the plate area, ds is the film thickness divided by its relative permittivity, and xs is the plate's travel. The capacitance is Cx = Ss/(gs + ds − xs), with C0s = Ss/(gs + ds) at the start and Ccs = Ss/ds at contact.

The electrostatic work is V²(Cx − C0s)/2, so the kinetic energy is V²(Cx − C0s)/2 − ks·xs²/2. For ds < gs, the step closes the switch when V² exceeds the threshold ks(gs + ds)³/(4Ss). These results are taken as given; the theorems are algebraic identities between the expressions.
-/

open Real

namespace VoltageDrivenMicroswitchHalfwayPointOf

/-- At the remaining gap ds·gs/(gs + 2ds), the capacitance equals the mean of the initial and contact capacitances, which is the condition for half of the electrostatic work to be done. -/
theorem capacitance_is_mean_at_half_work_gap (gs ds Ss C0s Ccs : ℝ) (hgs : 0 < gs) (hds : 0 < ds) (hSs : 0 < Ss)
    (eC0s : C0s = Ss / (gs + ds)) (eCcs : Ccs = Ss / ds) :
    Ss / (ds + ds * gs / (gs + 2 * ds)) = (C0s + Ccs) / 2 := by
  subst eCcs eC0s
  field_simp
  ring

/-- At the threshold V² = ks(gs + ds)³/(4Ss), the kinetic energy expression at travel xs, electrostatic work minus spring energy, equals ks·xs·(xs − (gs + ds)/2)²/(2(gs + ds − xs)). -/
theorem kinetic_energy_factorization_at_step_threshold (xs gs ds Ss ks C0s Cx : ℝ) (hxs : 0 < xs) (hgs : 0 < gs) (hds : 0 < ds) (hSs : 0 < Ss)
    (hks : 0 < ks) (hne : gs + ds - xs ≠ 0) (hne1 : 2 * (gs + ds - xs) ≠ 0)
    (eC0s : C0s = Ss / (gs + ds)) (eCx : Cx = Ss / (gs + ds - xs)) :
    ks * (gs + ds) ^ 3 / (4 * Ss) * (Cx - C0s) / 2 - ks * xs ^ 2 / 2 = ks * xs * (xs - (gs + ds) / 2) ^ 2 / (2 * (gs + ds - xs)) := by
  subst eCx eC0s
  field_simp
  ring

/-- At the threshold V² = ks(gs + ds)³/(4Ss), the impact energy expression V²(Ccs − C0s)/2 − ks·gs²/2 equals ks·gs·(gs − ds)²/(8ds). -/
theorem impact_energy_expression_at_step_threshold (gs ds Ss ks C0s Ccs : ℝ) (hgs : 0 < gs) (hds : 0 < ds) (hSs : 0 < Ss) (hks : 0 < ks)
    (eC0s : C0s = Ss / (gs + ds)) (eCcs : Ccs = Ss / ds) :
    ks * (gs + ds) ^ 3 / (4 * Ss) * (Ccs - C0s) / 2 - ks * gs ^ 2 / 2 = ks * gs * (gs - ds) ^ 2 / (8 * ds) := by
  subst eCcs eC0s
  field_simp
  ring

end VoltageDrivenMicroswitchHalfwayPointOf
